import Mathlib

/-!
# Anharmonic bond vibration and host-isotope shift of an impurity mode

Two models of impurity vibrations in crystals are used.

The first is a single bond with reduced mass μ and potential ½kr² + αr³ + βr⁴, where r is the relative coordinate. The cubic term is treated in second-order perturbation theory. The vibrational quantum number is vq, ω = √(k/μ) is the harmonic angular frequency, and ℓ² = ħ/(2μω).

The second is a harmonic model of an impurity of mass ms, such as carbon on an arsenic site of GaAs, with four tetrahedral neighbours. Only bond stretching is included, with one force constant f. For four neighbours of equal mass M, the threefold mode that moves the impurity has the squared angular frequency f(4/(3ms) + 1/M). M1 and M2 are two values of the neighbour mass M, for example those of ⁶⁹Ga and ⁷¹Ga.
-/

open Real

namespace AnharmonicBondVibrationAndHostIsotope

/-- The contributions of the levels vq + 3, vq − 3, vq + 1 and vq − 1 to the second-order cubic shift of level vq add up to −(30vq² + 30vq + 11), in units of α²ℓ⁶/(ħω). -/
theorem cubic_second_order_shift_sum (vq : ℝ) (hvq : 0 < vq) :
    ((-(vq + 1)) * (vq + 2) * (vq + 3) + vq * (vq - 1) * (vq - 2)) / 3 - 9 * (vq + 1) ^ 3 + 9 * vq ^ 3 = -(30 * vq ^ 2 + 30 * vq + 11) := by
  ring

/-- When all four neighbours change from mass M1 to mass M2, the change in the squared frequency of the threefold mode, divided by its value for M1, is −(M2 − M1)/M2 · ms/(ms + 4M1/3). -/
theorem relative_triplet_shift_on_neighbour_mass_change (ms M1 M2 : ℝ) (hms : 0 < ms) (hM1 : 0 < M1) (hM2 : 0 < M2) :
    (1 / M2 - 1 / M1) / (4 / (3 * ms) + 1 / M1) = (-(M2 - M1)) / M2 * ms / (ms + 4 * M1 / 3) := by
  field_simp
  ring

end AnharmonicBondVibrationAndHostIsotope
